import Mathlib

/-!
# Supersaturation and growth of GaN from Ga vapour through a boundary layer

A GaN film grows by Ga(g) + NH₃(g) ⇌ GaN(s) + 3/2 H₂(g), with equilibrium constant kq. The gases are ideal, and ph and pn are the fixed partial pressures of H₂ and NH₃ divided by the standard pressure. The ratio of the Ga pressure to its equilibrium value is sx in general and sb in the bulk gas.

Dilute Ga vapour diffuses in steady state, with constant diffusivity dd and no gas-phase reaction, through an isothermal boundary layer of thickness d; z is the distance from the surface. The Ga concentrations are cb in the bulk gas, cs at the surface and ce at equilibrium. The flux toward the surface is hh·(cb − cs) through the layer, with hh = dd/d, and kk·(cs − ce) into the film, with surface coefficient kk. The two fluxes are equal.
-/

open Real

namespace SupersaturationAndGrowthOfGanFrom

/-- When the Ga pressure is sx times its equilibrium value, the logarithm of the equilibrium constant divided by the reaction quotient equals ln sx. -/
theorem log_equilibrium_constant_over_quotient_eq_log_supersaturation (kq ph pn sx : ℝ) (hkq : 0 < kq) (hph : 0 < ph) (hpn : 0 < pn) (hsx : 0 < sx) :
    log (kq * (sx * (√ph) ^ 3 / (kq * pn)) * pn / (√ph) ^ 3) = log sx := by
  field_simp

/-- For a concentration that varies linearly from cs at the surface to cb at distance d, the diffusivity times the concentration gradient equals (dd/d)·(cb − cs). -/
theorem diffusion_flux_of_linear_profile (z d dd cb cs : ℝ) (hz : 0 < z) (hd : 0 < d) (hdd : 0 < dd) (hcb : 0 < cb) (hcs : 0 < cs) :
    dd * deriv (fun z ↦ cs + (cb - cs) * z / d) z = dd / d * (cb - cs) := by
  have hder : HasDerivAt (fun z ↦ cs + (cb - cs) * z / d) _ z :=
    (((hasDerivAt_id' _).const_mul (cb - cs)).div_const d).const_add cs
  rw [hder.deriv]
  ring

/-- The surface supersaturation ratio, written as 1 plus the bulk excess sb − 1 divided by 1 + kk/hh, equals the mean of sb and 1 with weights hh and kk. -/
theorem surface_supersaturation_eq_weighted_mean (hh kk sb : ℝ) (hhh : 0 < hh) (hkk : 0 < kk) (hsb : 0 < sb) :
    1 + (sb - 1) / (1 + kk / hh) = (hh * sb + kk) / (hh + kk) := by
  field_simp
  ring

/-- With the surface concentration equal to the mean of cb and ce with weights hh and kk, the concentration difference between bulk gas and surface is the fraction kk/(hh + kk) of the total difference cb − ce. -/
theorem concentration_drop_across_boundary_layer (hh kk cb ce : ℝ) (hhh : 0 < hh) (hkk : 0 < kk) (hcb : 0 < cb) (hce : 0 < ce) :
    cb - (hh * cb + kk * ce) / (hh + kk) = (cb - ce) * kk / (hh + kk) := by
  field_simp
  ring

/-- The derivative of the logarithm of the combined coefficient hh·kk/(hh + kk) with respect to ln hh, at fixed kk, is kk/(hh + kk). -/
theorem log_log_sensitivity_to_film_coefficient (hh kk : ℝ) (hhh : 0 < hh) (hkk : 0 < kk) :
    hh * deriv (fun hh ↦ log (hh * kk / (hh + kk))) hh = kk / (hh + kk) := by
  have hder : HasDerivAt (fun hh ↦ log (hh * kk / (hh + kk))) _ hh :=
    (((hasDerivAt_id' _).mul_const kk).fun_div ((hasDerivAt_id' _).add_const kk) (by positivity)).log (by positivity)
  rw [hder.deriv]
  field_simp
  ring

/-- The derivative of the logarithm of the combined coefficient hh·kk/(hh + kk) with respect to ln kk, at fixed hh, is hh/(hh + kk). -/
theorem log_log_sensitivity_to_surface_coefficient (hh kk : ℝ) (hhh : 0 < hh) (hkk : 0 < kk) :
    kk * deriv (fun kk ↦ log (hh * kk / (hh + kk))) kk = hh / (hh + kk) := by
  have hder : HasDerivAt (fun kk ↦ log (hh * kk / (hh + kk))) _ kk :=
    (((hasDerivAt_id' _).const_mul hh).fun_div ((hasDerivAt_id' _).const_add hh) (by positivity)).log (by positivity)
  rw [hder.deriv]
  field_simp
  ring

end SupersaturationAndGrowthOfGanFrom
